import Mathlib

/-!
# CR–RC shaper: pulse slope and flicker noise from traps

A silicon strip of capacitance C is read by a CR–RC shaper with shaping time tau. Its response to a unit voltage step is g(u) = u·exp(1 − u), where u > 0 is the time since the step divided by tau. The charge reading is C times the output sampled at the peak.

Flicker noise is modelled by independent two-state traps in the amplifier. A trap with voltage variance σ² and time constant θ adds C²σ²·(e²/2)·r/(1 + r)² to the reading's variance, where r = θ/tau and e = exp(1). For time constants spread uniformly in ln θ between th1 and th2, the flicker variance is its value for an unrestricted spread times the factor tau/(tau + th1) − tau/(tau + th2). These expressions are taken as given; the theorems are calculus and algebra steps on them.
-/

open Real

namespace CrRcShaperPulseSlopeAnd

/-- For u > 0, the CR–RC pulse shape u·exp(1 − u) has slope (1 − u)·exp(1 − u) with respect to u. -/
theorem cr_rc_pulse_shape_deriv (u : ℝ) (hu : 0 < u) :
    deriv (fun u ↦ u * exp (1 - u)) u = (1 - u) * exp (1 - u) := by
  have hder : HasDerivAt (fun u ↦ u * exp (1 - u)) _ u :=
    (hasDerivAt_id' _).fun_mul ((hasDerivAt_id' _).const_sub 1).exp
  rw [hder.deriv]
  ring

/-- For r > 0, the factor r/(1 + r)² in a single trap's contribution to the variance has derivative (1 − r)/(1 + r)³ with respect to r, the ratio of trap time constant to shaping time. -/
theorem trap_variance_weight_deriv (r : ℝ) (hr : 0 < r) :
    deriv (fun r ↦ r / (1 + r) ^ 2) r = (1 - r) / (1 + r) ^ 3 := by
  have hder : HasDerivAt (fun r ↦ r / (1 + r) ^ 2) _ r :=
    (hasDerivAt_id' _).fun_div (((hasDerivAt_id' _).const_add 1).fun_pow 2) (by positivity)
  rw [hder.deriv]
  field_simp
  ring

/-- For positive tau, th1 and th2, the factor tau/(tau + th1) − tau/(tau + th2) in the flicker variance falls short of 1 by exactly th1/(tau + th1) + tau/(tau + th2). -/
theorem flicker_cutoff_factor_shortfall (tau th1 th2 : ℝ) (htau : 0 < tau) (hth1 : 0 < th1) (hth2 : 0 < th2) :
    1 - (tau / (tau + th1) - tau / (tau + th2)) = th1 / (tau + th1) + tau / (tau + th2) := by
  field_simp
  ring

end CrRcShaperPulseSlopeAnd
